import Mathlib

/-!
# The ħ² tunnelling correction for an anharmonic barrier and the sign of its quartic term

A particle (mass m, hb = ħ) meets a barrier (height Vh, top curvature −m·w²) or well (curvature m·Om²); v3, v4 are the potential's third and fourth position derivatives at the extremum. Well levels lie Gw+hb·Om·nu+Xw·nu² above the minimum, with nu = n+½. The assumed continuation Om→i·w, nu→i·th/π, with transmission 1/(1+exp(2·th)), gives barrier constants Gb, Xb replacing Gw, Xw, and the tunnelling factor 1+uu²/24+β(Xb/12−Gb) through ħ². Here β = 1/(k_B·T), uu = β·hb·w, ss = β·Vh. Ab, Bb are quartic and cubic energy scales.

The symmetric Eckart barrier has fourth derivative v4E, als = 2π·Vh/(hb·w), and tunnelling factor kM through ħ²; kW is the wrong factor with the quartic sign reversed. The asymmetric one (quadratic in 1/(1+exp(−x/L)), top p² above reactants, q² above products) has was, Aas, Bas for w, Ab, Bb; Gas, Xas are its constants from Eckart's transmission probability.
-/

open Real

namespace TheTunnellingCorrectionForAnAnharmonic

/-- The four terms of the cubic perturbation's second-order sum for oscillator level n, from levels n ± 1 and n ± 3, add up to −(30(n + ½)² + 7/2). -/
theorem cubic_second_order_sum (n : ℝ) :
    (-(n + 1)) * (n + 2) * (n + 3) / 3 - 9 * (n + 1) ^ 3 + 9 * n ^ 3 + n * (n - 1) * (n - 2) / 3 = -(30 * (n + 1 / 2) ^ 2 + 7 / 2) := by
  ring

/-- The first-order quartic shift and the second-order cubic shift of a well level add up to Gw + Xw·nu², with Gw and Xw as given in the hypotheses. -/
theorem well_anharmonic_shift_eq_constant_plus_quadratic (m Om hb nu v3 v4 Gw Xw : ℝ) (hm : 0 < m) (hOm : 0 < Om) (hhb : 0 < hb)
    (eGw : Gw = hb ^ 2 * v4 / (64 * m ^ 2 * Om ^ 2) - 7 * hb ^ 2 * v3 ^ 2 / (576 * m ^ 3 * Om ^ 4))
    (eXw : Xw = hb ^ 2 * v4 / (16 * m ^ 2 * Om ^ 2) - 5 * hb ^ 2 * v3 ^ 2 / (48 * m ^ 3 * Om ^ 4)) :
    v4 / 24 * (hb / (2 * m * Om)) ^ 2 * (6 * nu ^ 2 + 3 / 2) - (v3 / 6) ^ 2 * (hb / (2 * m * Om)) ^ 3 / (hb * Om) * (30 * nu ^ 2 + 7 / 2) = Gw + Xw * nu ^ 2 := by
  subst eXw eGw
  field_simp
  ring

/-- If the well constants are wrongly carried over to the symmetric Eckart barrier with w in place of Om, the resulting incorrect expression for the energy divided by Vh equals 1 + π²/(4·als²) − 2·th/als − th²/als². -/
theorem symmetric_eckart_energy_relation_with_wrong_quartic_sign (m w hb Vh th als v4E : ℝ) (hm : 0 < m) (hw : 0 < w) (hhb : 0 < hb) (hVh : 0 < Vh)
    (eals : als = 2 * π * Vh / (hb * w)) (ev4E : v4E = 4 * m ^ 2 * w ^ 4 / Vh) :
    1 + (hb ^ 2 * v4E / (64 * m ^ 2 * w ^ 2) - 7 * hb ^ 2 * 0 ^ 2 / (576 * m ^ 3 * w ^ 4) - hb * w * th / π - (hb ^ 2 * v4E / (16 * m ^ 2 * w ^ 2) - 5 * hb ^ 2 * 0 ^ 2 / (48 * m ^ 3 * w ^ 4)) * th ^ 2 / π ^ 2) / Vh = 1 + π ^ 2 / (4 * als ^ 2) - 2 * th / als - th ^ 2 / als ^ 2 := by
  subst ev4E eals
  field_simp
  ring

/-- With the correctly continued constants Gb = −Ab/64 − 7·Bb/576 and Xb = −Ab/16 − 5·Bb/48, the combination Xb/12 − Gb in the tunnelling factor equals Ab/96 + Bb/288. -/
theorem anharmonic_combination_in_tunnelling_factor (m w hb v3 v4 Ab Bb Gb Xb : ℝ) (hm : 0 < m) (hw : 0 < w) (hhb : 0 < hb)
    (eAb : Ab = hb ^ 2 * v4 / (m ^ 2 * w ^ 2)) (eBb : Bb = hb ^ 2 * v3 ^ 2 / (m ^ 3 * w ^ 4))
    (eGb : Gb = (-Ab) / 64 - 7 * Bb / 576) (eXb : Xb = (-Ab) / 16 - 5 * Bb / 48) :
    Xb / 12 - Gb = Ab / 96 + Bb / 288 := by
  subst eXb eGb eBb eAb
  ring

/-- With the given Aas and Bas of the asymmetric Eckart barrier, the continued constant term −Aas/64 − 7·Bas/576 equals Gas = −(hb·was)²/(16pq). -/
theorem asymmetric_eckart_constant_term_agrees (m hb p q L was Aas Bas Gas : ℝ) (hm : 0 < m) (hhb : 0 < hb) (hp : 0 < p) (hq : 0 < q)
    (hL : 0 < L) (ewas : was = √(2 / m) * p * q / ((p + q) * L))
    (eAas : Aas = (hb * was) ^ 2 * (22 * p * q - 7 * p ^ 2 - 7 * q ^ 2) / (2 * p ^ 2 * q ^ 2))
    (eBas : Bas = (hb * was) ^ 2 * 9 * (p - q) ^ 2 / (2 * p ^ 2 * q ^ 2))
    (eGas : Gas = (-(hb * was) ^ 2) / (16 * p * q)) :
    (-Aas) / 64 - 7 * Bas / 576 = Gas := by
  subst eGas eBas eAas ewas
  field_simp
  ring

/-- With the given Aas and Bas of the asymmetric Eckart barrier, the continued anharmonicity constant −Aas/16 − 5·Bas/48 equals Xas = −(hb·was)²(p² − pq + q²)/(4p²q²). -/
theorem asymmetric_eckart_anharmonicity_constant_agrees (m hb p q L was Aas Bas Xas : ℝ) (hm : 0 < m) (hhb : 0 < hb) (hp : 0 < p) (hq : 0 < q)
    (hL : 0 < L) (ewas : was = √(2 / m) * p * q / ((p + q) * L))
    (eAas : Aas = (hb * was) ^ 2 * (22 * p * q - 7 * p ^ 2 - 7 * q ^ 2) / (2 * p ^ 2 * q ^ 2))
    (eBas : Bas = (hb * was) ^ 2 * 9 * (p - q) ^ 2 / (2 * p ^ 2 * q ^ 2))
    (eXas : Xas = (-(hb * was) ^ 2) * (p ^ 2 - p * q + q ^ 2) / (4 * p ^ 2 * q ^ 2)) :
    (-Aas) / 16 - 5 * Bas / 48 = Xas := by
  subst eXas eBas eAas ewas
  ring

/-- For the symmetric Eckart barrier, using the wrong factor kW = 1 + (uu²/24)(1 − 1/ss) instead of kM = 1 + (uu²/24)(1 + 1/ss) removes the fraction 2/(1 + ss) of the ħ² correction kM − 1. -/
theorem share_of_correction_lost_by_wrong_quartic_sign (uu ss kM kW : ℝ) (huu : 0 < uu) (hss : 0 < ss) (hne : kM - 1 ≠ 0)
    (ekM : kM = 1 + uu ^ 2 / 24 * (1 + 1 / ss)) (ekW : kW = 1 + uu ^ 2 / 24 * (1 - 1 / ss)) :
    (kM - kW) / (kM - 1) = 2 / (1 + ss) := by
  subst ekW ekM
  field_simp
  ring

end TheTunnellingCorrectionForAnAnharmonic
